import Mathlib

/-!
# Best strobe time for a bit line discharging through a magnetic tunnel junction

A precharged bit line of constant capacitance Ca discharges to ground through a magnetic tunnel junction and an access transistor in series, both linear resistors. The best strobe time maximizes the line-voltage difference between the antiparallel and parallel junction states.

In the discharge equation, t is time and Ra is the total path resistance in either state. In the resistance contrast identity, Ra is the parallel-state junction resistance, p·Ra the antiparallel one, and Rs the transistor resistance. Elsewhere p is the antiparallel-to-parallel ratio of the path resistances, transistor included; ta and p·ta are the parallel and antiparallel time constants.

The best strobe time is ta·p·ln p/(p − 1). A strobe displaced from it by a time s retains the fraction h(s) = (p·ta·exp(−s/(p·ta)) − ta·exp(−s/ta))/(p·ta − ta) of the maximum difference. These two expressions are taken as given.
-/

open Real

namespace BestStrobeTimeForABit

/-- For t > 0, the line voltage relative to its precharge value, v(t) = exp(−t/(Ra·Ca)), satisfies the discharge equation Ca·dv/dt = −v/Ra. -/
theorem exponential_decay_satisfies_discharge_equation (t Ra Ca : ℝ) (ht : 0 < t) (hRa : 0 < Ra) (hCa : 0 < Ca) :
    Ca * deriv (fun t ↦ exp ((-t) / (Ra * Ca))) t = (-exp ((-t) / (Ra * Ca))) / Ra := by
  have hder : HasDerivAt (fun t ↦ exp ((-t) / (Ra * Ca))) _ t :=
    ((hasDerivAt_id' _).fun_neg.div_const (Ra * Ca)).exp
  rw [hder.deriv]
  field_simp

/-- The best strobe time in units of the parallel-state time constant, p·ln p/(p − 1), has the derivative (p − 1 − ln p)/(p − 1)² with respect to the path resistance ratio p, for positive p ≠ 1. -/
theorem deriv_scaled_strobe_time_wrt_path_resistance_ratio (p : ℝ) (hp : 0 < p) (hne : p - 1 ≠ 0) (hne1 : (p - 1) ^ 2 ≠ 0) :
    deriv (fun p ↦ p * log p / (p - 1)) p = (p - 1 - log p) / (p - 1) ^ 2 := by
  have hder : HasDerivAt (fun p ↦ p * log p / (p - 1)) _ p :=
    ((hasDerivAt_id' _).fun_mul ((hasDerivAt_id' _).log (by positivity))).fun_div ((hasDerivAt_id' _).sub_const 1) hne
  rw [hder.deriv]
  field_simp
  ring

/-- The ratio of the two path resistances minus one equals the junction's magnetoresistance ratio p − 1 times the junction's share Ra/(Ra + Rs) of the parallel-state path resistance. -/
theorem path_resistance_contrast_eq_magnetoresistance_mul_junction_share (Ra Rs p : ℝ) (hRa : 0 < Ra) (hRs : 0 < Rs) (hp : 0 < p) :
    (p * Ra + Rs) / (Ra + Rs) - 1 = (p - 1) * Ra / (Ra + Rs) := by
  field_simp
  ring

/-- For a timing error s > 0, the difference h(s) − h(−s) between the fractions retained by a late and an equally early strobe equals 2s/(p·ta − ta) times the difference of sinh(y)/y at y = s/ta and at y = s/(p·ta). -/
theorem late_minus_early_retained_fraction_eq_sinh_form (s ta p : ℝ) (hs : 0 < s) (hta : 0 < ta) (hp : 0 < p) (hne : p * ta - ta ≠ 0) :
    (p * ta * exp ((-s) / (p * ta)) - ta * exp ((-s) / ta)) / (p * ta - ta) - (p * ta * exp (s / (p * ta)) - ta * exp (s / ta)) / (p * ta - ta) = 2 * s / (p * ta - ta) * (sinh (s / ta) / (s / ta) - sinh (s / (p * ta)) / (s / (p * ta))) := by
  simp only [Real.sinh_eq, Real.cosh_eq, Real.tanh_eq_sinh_div_cosh]
  field_simp
  ring

end BestStrobeTimeForABit
